import Mathlib

/-!
# Threshold of a double-gate channel: derivatives of the charge in a two-site model

An undoped, long channel between two identical gates is modelled by two electron sheets, one at each face, with Boltzmann statistics and no holes, fixed charges or traps. Cx is the oxide capacitance per area of one gate, Cb the capacitance per area between the sheets, p1 and p2 the sheet potentials, and w the gate voltage minus the work-function offset. Gauss's law gives the sheets' electron charge magnitudes per area as Cx(w − p1) − Cb(p1 − p2) and Cx(w − p2) − Cb(p2 − p1).

The reduced charge is u = Q/(2·Cx·φt), with Q the total electron charge magnitude per area and φt = kT/q. The gate voltage in units of φt, shifted by a constant, is v = u + log u (natural logarithm); deriv differentiates with respect to u. Threshold is the maximum of d²u/dv², which is 4/27, at u = 1/2.
-/

open Real

namespace ThresholdOfADoubleGateChannel

/-- The Gauss's-law expression for the charge of the first sheet minus that for the second equals −(Cx + 2Cb)(p1 − p2). -/
theorem gauss_law_difference_of_sheets (w p1 p2 Cx Cb : ℝ) (hw : 0 < w) (hp1 : 0 < p1) (hp2 : 0 < p2) (hCx : 0 < Cx)
    (hCb : 0 < Cb) :
    Cx * (w - p1) - Cb * (p1 - p2) - (Cx * (w - p2) - Cb * (p2 - p1)) = (-(Cx + 2 * Cb)) * (p1 - p2) := by
  ring

/-- For u > 0, the reciprocal of dv/du, which is the reduced gate capacitance du/dv, equals u/(1 + u). -/
theorem first_derivative_of_reduced_charge (u : ℝ) (hu : 0 < u) (hne : deriv (fun u ↦ u + log u) u ≠ 0) :
    1 / deriv (fun u ↦ u + log u) u = u / (1 + u) := by
  have hder : HasDerivAt (fun u ↦ u + log u) _ u :=
    (hasDerivAt_id' _).fun_add ((hasDerivAt_id' _).log (by positivity))
  rw [hder.deriv]
  field_simp
  ring

/-- For u > 0, the u-derivative of u/(1 + u) divided by dv/du, which is d²u/dv², equals u/(1 + u)³. -/
theorem second_derivative_of_reduced_charge (u : ℝ) (hu : 0 < u) (hne : deriv (fun u ↦ u + log u) u ≠ 0) :
    deriv (fun u ↦ u / (1 + u)) u / deriv (fun u ↦ u + log u) u = u / (1 + u) ^ 3 := by
  have hder1 : HasDerivAt (fun u ↦ u / (1 + u)) _ u :=
    (hasDerivAt_id' _).fun_div ((hasDerivAt_id' _).const_add 1) (by positivity)
  have hder2 : HasDerivAt (fun u ↦ u + log u) _ u :=
    (hasDerivAt_id' _).fun_add ((hasDerivAt_id' _).log (by positivity))
  rw [hder1.deriv, hder2.deriv]
  field_simp
  ring

/-- For u > 0, the u-derivative of u/(1 + u)³ divided by dv/du, which is d³u/dv³, equals u(1 − 2u)/(1 + u)⁵. -/
theorem third_derivative_of_reduced_charge (u : ℝ) (hu : 0 < u) (hne : deriv (fun u ↦ u + log u) u ≠ 0) :
    deriv (fun u ↦ u / (1 + u) ^ 3) u / deriv (fun u ↦ u + log u) u = u * (1 - 2 * u) / (1 + u) ^ 5 := by
  have hder1 : HasDerivAt (fun u ↦ u / (1 + u) ^ 3) _ u :=
    (hasDerivAt_id' _).fun_div (((hasDerivAt_id' _).const_add 1).fun_pow 3) (by positivity)
  have hder2 : HasDerivAt (fun u ↦ u + log u) _ u :=
    (hasDerivAt_id' _).fun_add ((hasDerivAt_id' _).log (by positivity))
  rw [hder1.deriv, hder2.deriv]
  field_simp
  ring

/-- The expression 2(1 + u)³ − 27u, obtained by clearing denominators in the half-maximum condition u/(1 + u)³ = 2/27, equals the cubic 2u³ + 6u² − 21u + 2. -/
theorem half_maximum_condition_expands_to_cubic (u : ℝ) (hu : 0 < u) :
    2 * (1 + u) ^ 3 - 27 * u = 2 * u ^ 3 + 6 * u ^ 2 - 21 * u + 2 := by
  ring

/-- The half-maximum cubic 2u³ + 6u² − 21u + 2 factors as (u − 2)(2u² + 10u − 1). -/
theorem half_maximum_cubic_factorization (u : ℝ) (hu : 0 < u) :
    2 * u ^ 3 + 6 * u ^ 2 - 21 * u + 2 = (u - 2) * (2 * u ^ 2 + 10 * u - 1) := by
  ring

end ThresholdOfADoubleGateChannel
